import Mathlib

/-!
# Cube–ring exchange in a magnesium oxide cluster

An (MgO)₄ cluster in a canonical distribution at temperature T is either a cube or a ring. Each minimum of the potential energy is treated as a set of classical harmonic oscillators, with fixed energies and frequencies. D > 0 is the potential energy of the ring minimum minus that of the cube minimum, divided by Boltzmann's constant. The ratio of ring to cube population is gs · exp(−D/T). Here gs is the ratio of the point-group orders, cube over ring, times the 18th power of the ratio of the geometric mean vibrational frequencies, cube over ring. p2s is the ring population as a fraction of the total. In the second theorem x = D/T and L = ln gs, with L > 0. The exchange between the structures adds x²/(4 cosh²((x − L)/2)) to the heat capacity, in units of Boltzmann's constant.
-/

open Real

namespace CubeRingExchangeInAMagnesium

/-- The derivative of the ring population with respect to temperature is the product of the ring and cube populations times D/T². -/
theorem deriv_ring_population_wrt_temperature (D T gs p2s : ℝ) (hD : 0 < D) (hT : 0 < T) (hgs : 0 < gs)
    (ep2s : p2s = gs * exp ((-D) / T) / (1 + gs * exp ((-D) / T))) :
    deriv (fun T ↦ gs * exp ((-D) / T) / (1 + gs * exp ((-D) / T))) T = p2s * (1 - p2s) * D / T ^ 2 := by
  subst ep2s
  have hder : HasDerivAt (fun T ↦ gs * exp ((-D) / T) / (1 + gs * exp ((-D) / T))) _ T :=
    (((hasDerivAt_const _ (-D)).fun_div (hasDerivAt_id' _) (by positivity)).exp.const_mul gs).fun_div ((((hasDerivAt_const _ (-D)).fun_div (hasDerivAt_id' _) (by positivity)).exp.const_mul gs).const_add 1) (by positivity)
  rw [hder.deriv]
  field_simp
  ring

/-- The derivative of the logarithm of the excess heat capacity (in units of Boltzmann's constant) with respect to x is 2/x − tanh((x − L)/2). -/
theorem log_deriv_excess_heat_capacity (x L : ℝ) (hx : 0 < x) (hL : 0 < L) :
    deriv (fun x ↦ log (x ^ 2 / (4 * (cosh ((x - L) / 2)) ^ 2))) x = 2 / x - tanh ((x - L) / 2) := by
  have hder : HasDerivAt (fun x ↦ log (x ^ 2 / (4 * (cosh ((x - L) / 2)) ^ 2))) _ x :=
    (((hasDerivAt_id' _).fun_pow 2).fun_div (((((hasDerivAt_id' _).sub_const L).div_const 2).cosh.fun_pow 2).const_mul 4) (by positivity)).log (by positivity)
  rw [hder.deriv]
  simp only [Real.sinh_eq, Real.cosh_eq, Real.tanh_eq_sinh_div_cosh]
  field_simp
  ring

end CubeRingExchangeInAMagnesium
